import Mathlib

/-!
# Linearised thermal response of a radiatively heated wafer

A wafer with a single uniform temperature absorbs lamp power and loses heat only by radiation from its two faces, into cold surroundings that return none. The emissivities of the faces do not depend on temperature. The energy balance is linearised about a steady operating point.

T is the absolute temperature of the wafer, and in the linearised balance its steady value at the operating point. ep is the mean total hemispherical emissivity of the two faces, and sg is the Stefan–Boltzmann constant. Ca is the heat capacity per unit wafer area at the operating point. dq is a small increase in absorbed power per unit wafer area, held constant from time zero; t is the time since then, and u0 is the excess of the wafer temperature over T at time zero.
-/

open Real

namespace LinearisedThermalResponseOfARadiatively

/-- The derivative with respect to temperature of the power radiated by both faces per unit wafer area, 2·ep·sg·T⁴, is 8·ep·sg·T³. -/
theorem deriv_radiative_loss_wrt_temperature (T ep sg : ℝ) (hT : 0 < T) (hep : 0 < ep) (hsg : 0 < sg) :
    deriv (fun T ↦ 2 * ep * sg * T ^ 4) T = 8 * ep * sg * T ^ 3 := by
  have hder : HasDerivAt (fun T ↦ 2 * ep * sg * T ^ 4) _ T :=
    ((hasDerivAt_id' _).fun_pow 4).const_mul (2 * ep * sg)
  rw [hder.deriv]
  ring

/-- The temperature deviation that starts at u0 and relaxes exponentially towards dq/(8·ep·sg·T³) satisfies the linearised energy balance: Ca times its time derivative equals dq minus 8·ep·sg·T³ times the deviation. -/
theorem exponential_relaxation_satisfies_linearised_balance (T ep sg Ca t dq u0 : ℝ) (hT : 0 < T) (hep : 0 < ep) (hsg : 0 < sg) (hCa : 0 < Ca)
    (ht : 0 < t) (hdq : 0 < dq) (hu0 : 0 < u0) :
    Ca * deriv (fun t ↦ dq / (8 * ep * sg * T ^ 3) + (u0 - dq / (8 * ep * sg * T ^ 3)) * exp ((-8) * ep * sg * T ^ 3 * t / Ca)) t = dq - 8 * ep * sg * T ^ 3 * (dq / (8 * ep * sg * T ^ 3) + (u0 - dq / (8 * ep * sg * T ^ 3)) * exp ((-8) * ep * sg * T ^ 3 * t / Ca)) := by
  have hder : HasDerivAt (fun t ↦ dq / (8 * ep * sg * T ^ 3) + (u0 - dq / (8 * ep * sg * T ^ 3)) * exp ((-8) * ep * sg * T ^ 3 * t / Ca)) _ t :=
    ((((hasDerivAt_id' _).const_mul ((-8) * ep * sg * T ^ 3)).div_const Ca).exp.const_mul (u0 - dq / (8 * ep * sg * T ^ 3))).const_add (dq / (8 * ep * sg * T ^ 3))
  rw [hder.deriv]
  field_simp
  ring

end LinearisedThermalResponseOfARadiatively
